import Mathlib

/-!
# Surface charging under a bias ramp and capacitance of the ion sheath

An insulating substrate on a biased electrode faces a plasma at zero potential. A constant ion current density j towards the surface charges it. The dielectric layers are linear and do not conduct. Singly charged ions enter the sheath at rest and cross it without collisions; the sheath contains no electrons.

At time t after the pulse starts, the electrode potential is va − r·t, so r is its rate of fall. The sheath voltage, plasma minus surface potential, starts at ua. Per area, cd is the capacitance between surface and electrode, and cs is the differential capacitance of the sheath, held constant during the ramp. Constant offsets in the surface charge are omitted.

For the sheath itself, w0 is the sheath voltage, sw the sheath thickness, q the elementary charge, m the ion mass and ep the vacuum permittivity.
-/

open Real

namespace SurfaceChargingUnderABiasRamp

/-- If the electrode potential falls at the rate r and the sheath voltage changes at the rate (r − j/cd)/(1 + cs/cd), the surface charge density grows at the rate j. -/
theorem surface_charging_rate_eq_ion_current_density (t j r cd cs ua va : ℝ) (ht : 0 < t) (hj : 0 < j) (hr : 0 < r) (hcd : 0 < cd)
    (hcs : 0 < cs) (hua : 0 < ua) (hva : 0 < va) :
    deriv (fun t ↦ (-cs) * (ua + (r - j / cd) * t / (1 + cs / cd)) - cd * (va - r * t + (ua + (r - j / cd) * t / (1 + cs / cd)))) t = j := by
  have hder : HasDerivAt (fun t ↦ (-cs) * (ua + (r - j / cd) * t / (1 + cs / cd)) - cd * (va - r * t + (ua + (r - j / cd) * t / (1 + cs / cd)))) _ t :=
    (((((hasDerivAt_id' _).const_mul (r - j / cd)).div_const (1 + cs / cd)).const_add ua).const_mul (-cs)).fun_sub (((((hasDerivAt_id' _).const_mul r).const_sub va).fun_add ((((hasDerivAt_id' _).const_mul (r - j / cd)).div_const (1 + cs / cd)).const_add ua)).const_mul cd)
  rw [hder.deriv]
  field_simp
  ring

/-- The derivative of the sheath's space charge per area, 4·ep·w0/(3·sw), with respect to the sheath voltage w0 is ep/(3·sw). The ion current density is held fixed, while the sheath thickness varies with the voltage. -/
theorem sheath_capacitance_eq_permittivity_div_three_thickness (j w0 q m ep sw : ℝ) (hj : 0 < j) (hw0 : 0 < w0) (hq : 0 < q) (hm : 0 < m) (hep : 0 < ep)
    (esw : sw = √(4 * ep * √(2 * q / m) * (√w0) ^ 3 / (9 * j))) :
    deriv (fun w0 ↦ 4 * ep * w0 / (3 * √(4 * ep * √(2 * q / m) * (√w0) ^ 3 / (9 * j)))) w0 = ep / (3 * sw) := by
  subst esw
  have hder : HasDerivAt (fun w0 ↦ 4 * ep * w0 / (3 * √(4 * ep * √(2 * q / m) * (√w0) ^ 3 / (9 * j)))) _ w0 :=
    ((hasDerivAt_id' _).const_mul (4 * ep)).fun_div (((((((hasDerivAt_id' _).sqrt (by positivity)).fun_pow 3).const_mul (4 * ep * √(2 * q / m))).div_const (9 * j)).sqrt (by positivity)).const_mul 3) (by positivity)
  rw [hder.deriv]
  grind

end SurfaceChargingUnderABiasRamp
